import Mathlib

/-!
# Exponential dopant tail and transition width of an autodoped epitaxial layer

An epitaxial layer grows at constant speed v on a doped substrate; x is distance from the interface, t time. The adsorbed dopant population N, initially N0 atoms per area, gains a constant flux J and loses atoms by incorporation and desorption with first-order rate constants ki and kd. Its initial excess is dN = N0−J/(ki+kd). The slice at x forms at time x/v and freezes in the concentration ki·N/v.

The resulting profile has background b, excess amplitude a at the interface, decay length l and excess dose per area q = a·l. For a > g·b, the excess falls to the tolerated fraction g of the background at the transition width l·ln(a/(g·b)). In a later anneal, s is diffusivity times anneal time, and dopant diffuses from position y to x.
-/

open Real

namespace ExponentialDopantTailAndTransitionWidth

/-- The population N(t) = J/k + (N0 − J/k)·exp(−k·t), with k = ki + kd, satisfies the surface balance dN/dt = J − k·N for t > 0. -/
theorem adsorbed_population_solves_surface_balance (t ki kd J N0 : ℝ) (ht : 0 < t) (hki : 0 < ki) (hkd : 0 < kd) (hJ : 0 < J) (hN0 : 0 < N0) :
    deriv (fun t ↦ J / (ki + kd) + (N0 - J / (ki + kd)) * exp ((-(ki + kd)) * t)) t = J - (ki + kd) * (J / (ki + kd) + (N0 - J / (ki + kd)) * exp ((-(ki + kd)) * t)) := by
  have hder : HasDerivAt (fun t ↦ J / (ki + kd) + (N0 - J / (ki + kd)) * exp ((-(ki + kd)) * t)) _ t :=
    (((hasDerivAt_id' _).const_mul (-(ki + kd))).exp.const_mul (N0 - J / (ki + kd))).const_add (J / (ki + kd))
  rw [hder.deriv]
  field_simp
  ring

/-- The population N(t) = J/k + (N0 − J/k)·exp(−k·t), with k = ki + kd, equals N0 at t = 0. -/
theorem adsorbed_population_initial_value (ki kd J N0 : ℝ) (hki : 0 < ki) (hkd : 0 < kd) (hJ : 0 < J) (hN0 : 0 < N0) :
    J / (ki + kd) + (N0 - J / (ki + kd)) * exp ((-(ki + kd)) * 0) = N0 := by
  norm_num

/-- The concentration ki·N/v, with N taken at time x/v, is the background ki·J/((ki + kd)·v) plus an exponential tail in x of amplitude ki·dN/v and decay length v/(ki + kd). -/
theorem buried_profile_is_background_plus_exponential_tail (x v ki kd J dN : ℝ) (hx : 0 < x) (hv : 0 < v) (hki : 0 < ki) (hkd : 0 < kd) (hJ : 0 < J)
    (hdN : 0 < dN) :
    ki * (J / (ki + kd) + dN * exp ((-(ki + kd)) * (x / v))) / v = ki * J / ((ki + kd) * v) + ki * dN / v * exp ((-x) / (v / (ki + kd))) := by
  field_simp

/-- The tail amplitude ki·(N0 − J/(ki + kd))/v equals the concentration ki·N0/v built in at the interface minus the background ki·J/((ki + kd)·v). -/
theorem amplitude_is_interface_concentration_minus_background (v ki kd J N0 : ℝ) (hv : 0 < v) (hki : 0 < ki) (hkd : 0 < kd) (hJ : 0 < J) (hN0 : 0 < N0) :
    ki * (N0 - J / (ki + kd)) / v = ki * N0 / v - ki * J / ((ki + kd) * v) := by
  field_simp

/-- At fixed decay length, background and tolerance, a times the derivative of the width expression l·ln(a/(g·b)) with respect to the amplitude a equals the decay length l. -/
theorem width_sensitivity_to_log_amplitude_is_decay_length (a b l g : ℝ) (ha : 0 < a) (hb : 0 < b) (hl : 0 < l) (hg : 0 < g) :
    a * deriv (fun a ↦ l * log (a / (g * b))) a = l := by
  have hder : HasDerivAt (fun a ↦ l * log (a / (g * b))) _ a :=
    (((hasDerivAt_id' _).div_const (g * b)).log (by positivity)).const_mul l
  rw [hder.deriv]
  field_simp

/-- At fixed amplitude, background and tolerance, l times the derivative of the width expression l·ln(a/(g·b)) with respect to the decay length l equals that expression itself. -/
theorem width_sensitivity_to_log_decay_length_is_width (a b l g : ℝ) (ha : 0 < a) (hb : 0 < b) (hl : 0 < l) (hg : 0 < g) :
    l * deriv (fun l ↦ l * log (a / (g * b))) l = l * log (a / (g * b)) := by
  have hder : HasDerivAt (fun l ↦ l * log (a / (g * b))) _ l :=
    (hasDerivAt_id' _).mul_const (log (a / (g * b)))
  rw [hder.deriv]
  ring

/-- At fixed excess dose q, background and tolerance, the derivative of the width expression l·ln(q/(g·b·l)) with respect to the decay length l is ln(q/(g·b·l)) − 1. -/
theorem width_derivative_in_decay_length_at_fixed_dose (b l g q : ℝ) (hb : 0 < b) (hl : 0 < l) (hg : 0 < g) (hq : 0 < q) :
    deriv (fun l ↦ l * log (q / (g * b * l))) l = log (q / (g * b * l)) - 1 := by
  have hder : HasDerivAt (fun l ↦ l * log (q / (g * b * l))) _ l :=
    (hasDerivAt_id' _).fun_mul (((hasDerivAt_const _ q).fun_div ((hasDerivAt_id' _).const_mul (g * b)) (by positivity)).log (by positivity))
  rw [hder.deriv]
  field_simp
  ring

/-- Completing the square in y turns (x − y)²/(4s) + y/l, the negative exponent of the Gaussian diffusion kernel times the exponential tail, into (y − x + 2s/l)²/(4s) + x/l − s/l². -/
theorem anneal_exponent_completed_square (x l s y : ℝ) (hx : 0 < x) (hl : 0 < l) (hs : 0 < s) :
    (x - y) ^ 2 / (4 * s) + y / l = (y - x + 2 * s / l) ^ 2 / (4 * s) + x / l - s / l ^ 2 := by
  field_simp
  ring

end ExponentialDopantTailAndTransitionWidth
